import Mathlib

/-!
# Free-site fraction and weight-average length of linear associating chains

A solute with one donor site and one acceptor site per molecule forms linear chains in a solvent that takes no part in the bonding. Each bond joins a donor to an acceptor, a site holds at most one bond, and there are no rings. The chains mix ideally, and every step of adding a molecule has the same equilibrium constant K, which has the dimension of a volume. With ρ the number density of all solute molecules, bonded or not, y is the dimensionless product ρK, assumed positive. Xf is the fraction of donor sites that are free, and both theorems take Xf = 2/(1 + √(1 + 4y)) as a hypothesis. In this model the chain lengths follow the Flory distribution, whose weight-average length, counted in molecules, is (2 − Xf)/Xf.
-/

open Real

namespace FreeSiteFractionAndWeightAverage

/-- For y = ρK > 0, the free-site fraction Xf = 2/(1 + √(1 + 4y)) satisfies the mass-action equation 1 − Xf = y·Xf². -/
theorem free_site_fraction_satisfies_mass_action (y Xf : ℝ) (hy : 0 < y) (eXf : Xf = 2 / (1 + √(1 + 4 * y))) :
    1 - Xf = y * Xf ^ 2 := by
  subst eXf
  grind

/-- For y = ρK > 0 and the free-site fraction Xf = 2/(1 + √(1 + 4y)), the expression (2 − Xf)/Xf for the weight-average chain length equals √(1 + 4y). -/
theorem weight_average_length_eq_sqrt (y Xf : ℝ) (hy : 0 < y) (eXf : Xf = 2 / (1 + √(1 + 4 * y))) :
    (2 - Xf) / Xf = √(1 + 4 * y) := by
  subst eXf
  field_simp
  ring

end FreeSiteFractionAndWeightAverage
